import Mathlib

/-!
# Strain relaxation rate of a growing Si film on SiGe

A tensile Si film on a relaxed SiGe buffer relaxes as threading dislocation arms glide and leave misfit segments. Strains are positive magnitudes: g is the strain relieved, and a is the misfit minus the strain the film can hold in equilibrium. Glide speed is taken proportional to a − g and mobile arm density to (a − g)(g + q), where the constant q is the source term for inherited arms. The relaxation rate is then w = dg/dt = K(a − g)²(g + q), with constant K. During growth a changes with time t, and v = da/dt.

The equilibrium strain sz at film thickness z follows from balancing film force and line tension in isotropic elasticity. Here d is the Burgers vector length, d/2 its in-plane edge component, m the shear modulus and n Poisson's ratio. Line and Burgers vector enclose 60°, and the line-energy logarithm is log(z/d) + 1.
-/

open Real

namespace StrainRelaxationRateOfAGrowing

/-- At fixed a, the derivative of the relaxation rate with respect to the relieved strain g is K(a − g)(a − 2q − 3g). -/
theorem deriv_relaxation_rate_wrt_relieved_strain (g a q K : ℝ) (hg : 0 < g) (ha : 0 < a) (hq : 0 < q) (hK : 0 < K) :
    deriv (fun g ↦ K * (a - g) ^ 2 * (g + q)) g = K * (a - g) * (a - 2 * q - 3 * g) := by
  have hder : HasDerivAt (fun g ↦ K * (a - g) ^ 2 * (g + q)) _ g :=
    ((((hasDerivAt_id' _).const_sub a).fun_pow 2).const_mul K).fun_mul ((hasDerivAt_id' _).add_const q)
  rw [hder.deriv]
  ring

/-- At the relieved strain (a − 2q)/3, the relaxation rate equals 4K(a + q)³/27. -/
theorem relaxation_rate_at_stationary_strain (a q K : ℝ) (ha : 0 < a) (hq : 0 < q) (hK : 0 < K) :
    K * (a - (a - 2 * q) / 3) ^ 2 * ((a - 2 * q) / 3 + q) = 4 * K * (a + q) ^ 3 / 27 := by
  ring

/-- The contributions of the changing a and the changing relieved strain to the time derivative of the relaxation rate add up to K(a − g)(g + q)(2v + K(a − g)²(a − 2q − 3g)). -/
theorem relaxation_rate_change_under_growth (g a q K v w : ℝ) (hg : 0 < g) (ha : 0 < a) (hq : 0 < q) (hK : 0 < K) (hv : 0 < v)
    (ew : w = K * (a - g) ^ 2 * (g + q)) :
    deriv (fun a ↦ K * (a - g) ^ 2 * (g + q)) a * v + deriv (fun g ↦ K * (a - g) ^ 2 * (g + q)) g * w = K * (a - g) * (g + q) * (2 * v + K * (a - g) ^ 2 * (a - 2 * q - 3 * g)) := by
  subst ew
  have hder1 : HasDerivAt (fun a ↦ K * (a - g) ^ 2 * (g + q)) _ a :=
    ((((hasDerivAt_id' _).sub_const g).fun_pow 2).const_mul K).mul_const (g + q)
  have hder2 : HasDerivAt (fun g ↦ K * (a - g) ^ 2 * (g + q)) _ g :=
    ((((hasDerivAt_id' _).const_sub a).fun_pow 2).const_mul K).fun_mul ((hasDerivAt_id' _).add_const q)
  rw [hder1.deriv, hder2.deriv]
  ring

/-- For a film with no relieved strain, the factor 2v + Ka²(a − 2q) is zero when the source term q equals a/2 + v/(Ka²). -/
theorem growth_bracket_zero_at_incubation_limit (a K v : ℝ) (ha : 0 < a) (hK : 0 < K) (hv : 0 < v) :
    2 * v + K * a ^ 2 * (a - 2 * (a / 2 + v / (K * a ^ 2))) = 0 := by
  field_simp
  ring

/-- For a displacement 3v/(2K(a + q)²) of the relieved strain, the quadratic term K(a + q) times the displacement squared, divided by the rate 4K(a + q)³/27, equals 243v²/(16K²(a + q)⁶). -/
theorem quadratic_rate_term_relative_to_stationary_rate (a q K v : ℝ) (ha : 0 < a) (hq : 0 < q) (hK : 0 < K) (hv : 0 < v) :
    K * (a + q) * (3 * v / (2 * K * (a + q) ^ 2)) ^ 2 / (4 * K * (a + q) ^ 3 / 27) = 243 * v ^ 2 / (16 * K ^ 2 * (a + q) ^ 6) := by
  field_simp
  ring

/-- The equilibrium strain sz = d(1 − n/4)/(4π(1 + n)z) · (log(z/d) + 1) makes the film force on a threading arm equal to the line tension. -/
theorem equilibrium_strain_satisfies_force_balance (z d m n sz : ℝ) (hz : 0 < z) (hd : 0 < d) (hm : 0 < m) (hn : 0 < n) (hne : 1 - n ≠ 0)
    (hne1 : 4 * π * (1 - n) ≠ 0)
    (esz : sz = d * (1 - n / 4) / (4 * π * (1 + n) * z) * (log (z / d) + 1)) :
    2 * m * (1 + n) / (1 - n) * sz * z * d / 2 = m * d ^ 2 * (1 - n / 4) / (4 * π * (1 - n)) * (log (z / d) + 1) := by
  subst esz
  field_simp

/-- The equilibrium strain falls with film thickness z at the rate d(1 − n/4)/(4π(1 + n)) · log(z/d)/z² per unit thickness, where a negative value means a rise. -/
theorem neg_deriv_equilibrium_strain_wrt_thickness (z d n : ℝ) (hz : 0 < z) (hd : 0 < d) (hn : 0 < n) :
    -deriv (fun z ↦ d * (1 - n / 4) / (4 * π * (1 + n) * z) * (log (z / d) + 1)) z = d * (1 - n / 4) / (4 * π * (1 + n)) * log (z / d) / z ^ 2 := by
  have hder : HasDerivAt (fun z ↦ d * (1 - n / 4) / (4 * π * (1 + n) * z) * (log (z / d) + 1)) _ z :=
    ((hasDerivAt_const _ (d * (1 - n / 4))).fun_div ((hasDerivAt_id' _).const_mul (4 * π * (1 + n))) (by positivity)).fun_mul ((((hasDerivAt_id' _).div_const d).log (by positivity)).add_const 1)
  rw [hder.deriv]
  field_simp
  ring

end StrainRelaxationRateOfAGrowing
